import Mathlib

/-!
# Solvent shifts of excitation energies in a dielectric continuum

A solute is a point dipole μ centred in a spherical cavity of radius aa within a dielectric of relative permittivity er; rr is radial distance, and pp = μ/(4πε₀·aa³). Potentials omit the factor cos θ. Dipoles are collinear, treated as numbers: mg (ground state), mx (excited state). Dl is the isolated solute's gap. The reaction field has fast and slow parts R∞ and Rsl, at equilibrium fi·μ and fs·μ. The free energy is E − μ(R∞+Rsl) + R∞²/(2fi) + Rsl²/(2fs), with solute energy E = 0 or Dl. For a state proportional to |g⟩+c|e⟩ with c = uu+i·vv, muc is the mean dipole; ug, ue, um are the ground-state, excited-state and transition dipoles. For second-order perturbation theory with two solute states, the fast field consists of oscillators with energy quantum Wo; lam is fi times the squared transition dipole.
-/

open Real

namespace SolventShiftsOfExcitationEnergiesIn

/-- With the reaction field R = 2(er − 1)/(2er + 1)·pp, the inner potential pp·aa³/rr² − R·rr and the outer potential (pp − R)·aa³/rr² agree at rr = aa. -/
theorem potential_continuous_at_cavity_wall (er pp aa : ℝ) (her : 0 < er) (hpp : 0 < pp) (haa : 0 < aa) :
    pp * aa ^ 3 / aa ^ 2 - 2 * (er - 1) / (2 * er + 1) * pp * aa = (pp - 2 * (er - 1) / (2 * er + 1) * pp) * aa ^ 3 / aa ^ 2 := by
  field_simp

/-- With the reaction field R = 2(er − 1)/(2er + 1)·pp, the radial derivative of the inner potential at rr = aa equals er times that of the outer potential. -/
theorem normal_displacement_continuous_at_cavity_wall (er pp aa : ℝ) (her : 0 < er) (hpp : 0 < pp) (haa : 0 < aa) :
    deriv (fun rr ↦ pp * aa ^ 3 / rr ^ 2 - 2 * (er - 1) / (2 * er + 1) * pp * rr) aa = er * deriv (fun rr ↦ (pp - 2 * (er - 1) / (2 * er + 1) * pp) * aa ^ 3 / rr ^ 2) aa := by
  have hder1 : HasDerivAt (fun rr ↦ pp * aa ^ 3 / rr ^ 2 - 2 * (er - 1) / (2 * er + 1) * pp * rr) _ aa :=
    ((hasDerivAt_const _ (pp * aa ^ 3)).fun_div ((hasDerivAt_id' _).fun_pow 2) (by positivity)).fun_sub ((hasDerivAt_id' _).const_mul (2 * (er - 1) / (2 * er + 1) * pp))
  have hder2 : HasDerivAt (fun rr ↦ (pp - 2 * (er - 1) / (2 * er + 1) * pp) * aa ^ 3 / rr ^ 2) _ aa :=
    (hasDerivAt_const _ ((pp - 2 * (er - 1) / (2 * er + 1) * pp) * aa ^ 3)).fun_div ((hasDerivAt_id' _).fun_pow 2) (by positivity)
  rw [hder1.deriv, hder2.deriv]
  field_simp
  ring

/-- With the fast and slow fields at fi·mg and fs·mg, the free energy of the ground state is −(fi + fs)·mg²/2. -/
theorem ground_state_solvation_free_energy (fi fs mg : ℝ) (hfi : 0 < fi) (hfs : 0 < fs) :
    (-mg) * (fi * mg + fs * mg) + (fi * mg) ^ 2 / (2 * fi) + (fs * mg) ^ 2 / (2 * fs) = (-(fi + fs)) * mg ^ 2 / 2 := by
  field_simp
  ring

/-- When both fields keep their ground-state values, the free energy of the excited state exceeds that of the ground state by Dl − (fi + fs)·mg·(mx − mg). -/
theorem frozen_field_excitation_energy (fi fs Dl mg mx : ℝ) (hfi : 0 < fi) (hfs : 0 < fs) (hDl : 0 < Dl) :
    Dl - mx * (fi * mg + fs * mg) + (fi * mg) ^ 2 / (2 * fi) + (fs * mg) ^ 2 / (2 * fs) - ((-mg) * (fi * mg + fs * mg) + (fi * mg) ^ 2 / (2 * fi) + (fs * mg) ^ 2 / (2 * fs)) = Dl - (fi + fs) * mg * (mx - mg) := by
  ring

/-- When the fast field moves to fi·mx and the slow field stays at fs·mg, the excitation free energy is the frozen-field value minus the polarisation relaxation fi·(mx − mg)²/2. -/
theorem state_specific_excitation_energy (fi fs Dl mg mx : ℝ) (hfi : 0 < fi) (hfs : 0 < fs) (hDl : 0 < Dl) :
    Dl - mx * (fi * mx + fs * mg) + (fi * mx) ^ 2 / (2 * fi) + (fs * mg) ^ 2 / (2 * fs) - ((-mg) * (fi * mg + fs * mg) + (fi * mg) ^ 2 / (2 * fi) + (fs * mg) ^ 2 / (2 * fs)) = Dl - (fi + fs) * mg * (mx - mg) - fi * (mx - mg) ^ 2 / 2 := by
  field_simp
  ring

/-- For the particular values ug = 0.7, ue = 1.9 and um = 0.6, the mean dipole of the superposition differs from the ground-state dipole by (2·um·uu + (ue − ug)·|c|²)/(1 + |c|²), where |c|² = uu² + vv². -/
theorem mean_dipole_change_of_superposition_at_sample_dipoles (uu vv ue ug um muc : ℝ) (hne : 1 + uu ^ 2 + vv ^ 2 ≠ 0) (eue : ue = 19 / 10)
    (eug : ug = 7 / 10) (eum : um = 3 / 5)
    (emuc : muc = (ug + ue * (uu ^ 2 + vv ^ 2) + 2 * um * uu) / (1 + uu ^ 2 + vv ^ 2)) :
    muc - ug = (2 * um * uu + (ue - ug) * (uu ^ 2 + vv ^ 2)) / (1 + uu ^ 2 + vv ^ 2) := by
  subst emuc eum eug eue
  field_simp
  ring

/-- The slow-field term −fs·mg·(mx − mg) and the diagonal second-order term −fi·(mx² − mg²)/2 add up to the state-specific shift of the gap, −(fi + fs)·mg·(mx − mg) − fi·(mx − mg)²/2. -/
theorem diagonal_terms_sum_to_state_specific_shift (fi fs mg mx : ℝ) (hfi : 0 < fi) (hfs : 0 < fs) :
    (-fs) * mg * (mx - mg) - fi * (mx ^ 2 - mg ^ 2) / 2 = (-(fi + fs)) * mg * (mx - mg) - fi * (mx - mg) ^ 2 / 2 := by
  ring

/-- For Wo ≠ Dl, the two off-diagonal second-order contributions to the gap, with denominators Wo − Dl and Wo + Dl, combine into the dispersion shift −lam·Wo·Dl/(Wo² − Dl²). -/
theorem dispersion_shift_closed_form (Dl Wo lam : ℝ) (hDl : 0 < Dl) (hWo : 0 < Wo) (hlam : 0 < lam) (hne : Wo - Dl ≠ 0)
    (hne1 : Wo ^ 2 - Dl ^ 2 ≠ 0) :
    (-lam) * Wo / 2 * (1 / (Wo - Dl) - 1 / (Wo + Dl)) = (-lam) * Wo * Dl / (Wo ^ 2 - Dl ^ 2) := by
  field_simp
  ring

/-- For Wo ≠ Dl, the dispersion shift is the sum of the linear-response term at the transition frequency, −lam·Wo²/(Wo² − Dl²), and the remainder lam·Wo/(Wo + Dl). -/
theorem dispersion_shift_eq_response_term_plus_remainder (Dl Wo lam : ℝ) (hDl : 0 < Dl) (hWo : 0 < Wo) (hlam : 0 < lam)
    (hne : Wo ^ 2 - Dl ^ 2 ≠ 0) :
    (-lam) * Wo * Dl / (Wo ^ 2 - Dl ^ 2) = (-lam) * Wo ^ 2 / (Wo ^ 2 - Dl ^ 2) + lam * Wo / (Wo + Dl) := by
  field_simp
  ring

end SolventShiftsOfExcitationEnergiesIn
